import Mathlib

/-!
# Spin of a determinant and counting of single spin flips from a triplet reference

Electrons occupy orthonormal spatial orbitals, the same for spins α and β. Spin is in units of ħ, and S² = S₋S₊+Sz²+Sz. A determinant with k open shells (singly occupied orbitals) and Sz eigenvalue M has k/2+M open shells of spin α and k/2−M of spin β.

A triplet reference determinant has mc closed orbitals (C), two open α orbitals (O) and mv virtual orbitals (V). A single spin flip moves an α electron from C or O into a β spin orbital in O or V. A set of determinants is spin complete if S² maps its span into itself. The smallest such set containing all single flips has 4+4·mc+4·mv+6·mc·mv members.

These counts are taken as given; the theorems are algebraic identities in positive real variables.
-/

open Real

namespace SpinOfADeterminantAndCounting

/-- For positive k and M, the contributions to the diagonal element of S² in a determinant, k/2 − M from S₋S₊ and M² + M from Sz² + Sz, add up to M² + k/2. -/
theorem spin_squared_diagonal_terms_sum (k M : ℝ) (hk : 0 < k) (hM : 0 < M) :
    k / 2 - M + M ^ 2 + M = M ^ 2 + k / 2 := by
  ring

/-- For positive k and M, the product of the numbers of α and β open shells, (k/2 + M)(k/2 − M), equals k²/4 − M². -/
theorem product_of_alpha_and_beta_open_shell_counts (k M : ℝ) (hk : 0 < k) (hM : 0 < M) :
    (k / 2 + M) * (k / 2 - M) = k ^ 2 / 4 - M ^ 2 := by
  ring

/-- For positive mc and mv, the numbers of single spin flips in the four classes, 4 (O→O), 2·mc (C→O), 2·mv (O→V) and mc·mv (C→V), add up to (mc + 2)(mv + 2). -/
theorem single_spin_flip_class_counts_sum (mc mv : ℝ) (hmc : 0 < mc) (hmv : 0 < mv) :
    4 + 2 * mc + 2 * mv + mc * mv = (mc + 2) * (mv + 2) := by
  ring

/-- For positive mc and mv, the size 4 + 4·mc + 4·mv + 6·mc·mv of the smallest spin-complete set containing the single flips exceeds their number (mc + 2)(mv + 2) by 2·mc + 2·mv + 5·mc·mv. -/
theorem spin_complete_count_minus_single_flip_count (mc mv : ℝ) (hmc : 0 < mc) (hmv : 0 < mv) :
    4 + 4 * mc + 4 * mv + 6 * mc * mv - (mc + 2) * (mv + 2) = 2 * mc + 2 * mv + 5 * mc * mv := by
  ring

end SpinOfADeterminantAndCounting
